import Mathlib

/-!
# The L₃/L₂ intensity ratio and the spin-orbit coupling per d hole

Consider electric-dipole absorption from a full 2p shell into a d shell, with one radial function per shell. Each final state has a core hole of definite j (3/2 at L₃, 1/2 at L₂). Intensities are summed over final states and three polarisations, with photon-energy factors divided out.

The symbols n3 and n5 are the initial mean numbers of d holes with j = 3/2 and j = 5/2, both assumed positive. In a common unit the intensities are I(L₃) = n5 + n3/6 and I(L₂) = 5·n3/6, and Bgen is I(L₃)/I(L₂). With ħ = 1, l·s equals 1 for j = 5/2 and −3/2 for j = 3/2, so its mean per hole is rgen = (n5 − 3·n3/2)/(n5 + n3). The theorems take these expressions for Bgen and rgen as hypotheses and prove algebraic consequences.
-/

open Real

namespace TheLLIntensityRatioAnd

/-- With Bgen and rgen given by the hole numbers and rgen ≠ 1, the L₃/L₂ intensity ratio is Bgen = (2 + rgen)/(1 − rgen). -/
theorem intensity_ratio_from_spin_orbit_per_hole (n3 n5 Bgen rgen : ℝ) (hn3 : 0 < n3) (hn5 : 0 < n5) (hne : 1 - rgen ≠ 0)
    (eBgen : Bgen = (n5 + n3 / 6) / (5 * n3 / 6))
    (ergen : rgen = (n5 - 3 * n3 / 2) / (n5 + n3)) :
    Bgen = (2 + rgen) / (1 - rgen) := by
  subst ergen eBgen
  grind

/-- With Bgen and rgen given by the hole numbers, the mean of l·s per hole is recovered from the L₃/L₂ intensity ratio as rgen = (Bgen − 2)/(Bgen + 1). -/
theorem spin_orbit_per_hole_from_intensity_ratio (n3 n5 Bgen rgen : ℝ) (hn3 : 0 < n3) (hn5 : 0 < n5)
    (eBgen : Bgen = (n5 + n3 / 6) / (5 * n3 / 6))
    (ergen : rgen = (n5 - 3 * n3 / 2) / (n5 + n3)) :
    (Bgen - 2) / (Bgen + 1) = rgen := by
  subst ergen eBgen
  field_simp
  ring

/-- The ratio of the L₃ intensity n5 + n3/6 to the L₂ intensity 5·n3/6 simplifies to (6·n5 + n3)/(5·n3). -/
theorem intensity_ratio_from_hole_numbers (n3 n5 Bgen : ℝ) (hn3 : 0 < n3) (hn5 : 0 < n5)
    (eBgen : Bgen = (n5 + n3 / 6) / (5 * n3 / 6)) :
    Bgen = (6 * n5 + n3) / (5 * n3) := by
  subst eBgen
  ring

end TheLLIntensityRatioAnd
